import Mathlib

/-!
# Lucky-electron ionisation coefficient in a uniform field

An electron in a semiconductor is driven by a uniform electric force f. It emits phonons of energy er with mean free path l. Above the threshold energy ei it can also create an electron–hole pair, at cost ei and with mean free path rr·l. Each scattering event starts a new trial, which creates a pair with probability p, taken as exp(−ei/(f·l))/(1 + rr). On average, the work done by the force equals the energy lost to phonons and pairs. The ionisation coefficient is the mean number of pairs created per unit displacement along the force.

Shockley's form of the coefficient is proportional to exp(−b·y)/y, where y is the reciprocal of the field strength and b is ei divided by the elementary charge and by l.
-/

open Real

namespace LuckyElectronIonisationCoefficientInA

/-- The force divided by the mean energy loss per created pair equals f·p/((1 − p)·er + p·ei), the ionisation coefficient in terms of the success probability p of a trial. -/
theorem force_div_mean_loss_eq_ionisation_coefficient (f ei er p : ℝ) (hf : 0 < f) (hei : 0 < ei) (her : 0 < er) (hp : 0 < p)
    (hne : ei + er * (1 - p) / p ≠ 0) (hne1 : (1 - p) * er + p * ei ≠ 0) :
    f / (ei + er * (1 - p) / p) = f * p / ((1 - p) * er + p * ei) := by
  field_simp
  ring

/-- With (1 + rr)·exp(ei/(f·l)) − 1 phonon emissions per created pair, the ionisation coefficient equals f/(ei − er + (1 + rr)·er·exp(ei/(f·l))). -/
theorem ionisation_coefficient_collect_phonon_energy (l rr f ei er : ℝ) (hl : 0 < l) (hrr : 0 < rr) (hf : 0 < f) (hei : 0 < ei) (her : 0 < er)
    (hne : ei + er * ((1 + rr) * exp (ei / (f * l)) - 1) ≠ 0)
    (hne1 : ei - er + (1 + rr) * er * exp (ei / (f * l)) ≠ 0) :
    f / (ei + er * ((1 + rr) * exp (ei / (f * l)) - 1)) = f / (ei - er + (1 + rr) * er * exp (ei / (f * l))) := by
  ring

/-- The logarithm of Shockley's coefficient, up to an additive constant, is −log y − b·y. Its derivative with respect to the reciprocal field y is −(1/y + b). -/
theorem deriv_log_shockley_coefficient_reciprocal_field (y b : ℝ) (hy : 0 < y) (hb : 0 < b) :
    deriv (fun y ↦ (-log y) - b * y) y = -(1 / y + b) := by
  have hder : HasDerivAt (fun y ↦ (-log y) - b * y) _ y :=
    ((hasDerivAt_id' _).log (by positivity)).fun_neg.fun_sub ((hasDerivAt_id' _).const_mul b)
  rw [hder.deriv]
  ring

end LuckyElectronIonisationCoefficientInA
